import Mathlib

/-!
# Dipole boundary term of a Coulomb lattice sum for a spherical crystal in a dielectric

A finite crystal repeats a neutral cell of point charges with volume V and dipole moment M. As it grows, its energy per cell tends to the tin-foil Ewald energy plus a shape-dependent boundary term (Gaussian units). The surroundings are a linear, homogeneous, isotropic medium of relative permittivity ep.

The following are taken as given. For a sphere in vacuum the boundary term is (2π/3)|M|²/V. Around a spherical cavity, the medium's reaction potential at multipole order l has a coefficient −β_l, and the dipole order adds −½β₁(4π/3)|M|²/V. For an ellipsoid coupled to the medium as a continuum, an axis with depolarisation factor N and dipole component M_α contributes 2πN/(ep(1 − N) + N) times M_α²/V.

In the three-charge cell, q1, q2 and −(q1 + q2) are the charges, and x1, x2, x3 their coordinates along one axis.
-/

open Real

namespace DipoleBoundaryTermOfACoulomb

/-- For a neutral cell of three charges, the sum of qᵢqⱼ(xᵢ − xⱼ)² over ordered pairs equals −2 times the square of the dipole moment's component along the axis. -/
theorem neutral_three_charge_second_moment_eq_neg_two_dipole_sq (q1 q2 x1 x2 x3 : ℝ) :
    2 * (q1 * q2 * (x1 - x2) ^ 2 - q1 * (q1 + q2) * (x1 - x3) ^ 2 - q2 * (q1 + q2) * (x2 - x3) ^ 2) = (-2) * (q1 * x1 + q2 * x2 - (q1 + q2) * x3) ^ 2 := by
  ring

/-- For positive ep and l, the coefficient β_l = (ep − 1)(l + 1)/(ep(l + 1) + l) satisfies (l + 1) + lβ_l = ep(l + 1)(1 − β_l), the condition for continuity of the normal displacement at the cavity wall. -/
theorem reaction_coefficient_satisfies_displacement_continuity (ep l : ℝ) (hep : 0 < ep) (hl : 0 < l) :
    l + 1 + l * (ep - 1) * (l + 1) / (ep * (l + 1) + l) = ep * (l + 1) * (1 - (ep - 1) * (l + 1) / (ep * (l + 1) + l)) := by
  field_simp
  ring

/-- For positive ep, the sphere's vacuum coefficient 2π/3 and the dipole reaction −½β₁(4π/3), with β₁ = 2(ep − 1)/(2ep + 1), add up to 2π/(2ep + 1), the de Leeuw–Perram–Smith coefficient of |M|²/V. -/
theorem sphere_vacuum_term_plus_dipole_reaction (ep : ℝ) (hep : 0 < ep) :
    2 * π / 3 - 1 / 2 * (2 * (ep - 1) / (2 * ep + 1)) * 4 * π / 3 = 2 * π / (2 * ep + 1) := by
  field_simp
  ring

/-- For positive ep, the ellipsoid's coefficient 2πN/(ep(1 − N) + N) at the sphere's depolarisation factor N = 1/3 equals the de Leeuw–Perram–Smith coefficient 2π/(2ep + 1). -/
theorem ellipsoid_coefficient_at_depolarisation_one_third (ep : ℝ) (hep : 0 < ep) (hne : ep * (1 - 1 / 3) + 1 / 3 ≠ 0) :
    2 * π * (1 / 3) / (ep * (1 - 1 / 3) + 1 / 3) = 2 * π / (2 * ep + 1) := by
  field_simp
  ring

end DipoleBoundaryTermOfACoulomb
